import Mathlib

/-!
# Channelling dip at depth with direction-dependent energy loss

Ions of initial energy En channel along an axis of a model crystal to depth zz. With ψ the incidence angle and ψc an assumed width, u = ψ²/ψc². The close-encounter yield for elastic motion, relative to a random target, is assumed to be 1−gg, where gg is the value of g(u) = (1−u)·exp(−u); gg > 0 corresponds to the channelling dip. The random stopping power Ss is energy-independent, and a share aa of it scales with the close-encounter flux, giving the stopping power Ss·(1−aa+aa·(1−gg)). Path length equals depth, so random ions have energy En−Ss·zz. The parameter bb is aa·Ss·zz/(En−Ss·zz). Ions of one direction are assumed to share one energy E, and stopping leaves the flux ratio unchanged. With the Rutherford cross-section, proportional to E⁻², the relative yield at depth is then (1−gg)/(1+bb·gg)².
-/

open Real

namespace ChannellingDipAtDepthWithDirection

/-- For u > 0, the derivative with respect to u of the elastic yield deficit g(u) = (1−u)·exp(−u) is (u−2)·exp(−u). -/
theorem elastic_profile_derivative (u : ℝ) (hu : 0 < u) :
    deriv (fun u ↦ (1 - u) * exp (-u)) u = (u - 2) * exp (-u) := by
  have hder : HasDerivAt (fun u ↦ (1 - u) * exp (-u)) _ u :=
    ((hasDerivAt_id' _).const_sub 1).fun_mul (hasDerivAt_id' _).fun_neg.exp
  rw [hder.deriv]
  ring

/-- For positive En, Ss, zz, aa and gg, and nonzero random-ion energy En−Ss·zz, the ion energy at depth zz equals the random-ion energy times 1+bb·gg, where bb = aa·Ss·zz/(En−Ss·zz). -/
theorem ion_energy_in_dip_relative_to_random_energy (En Ss zz gg aa : ℝ) (hEn : 0 < En) (hSs : 0 < Ss) (hzz : 0 < zz) (hgg : 0 < gg)
    (haa : 0 < aa) (hne : En - Ss * zz ≠ 0) :
    En - Ss * zz * (1 - aa + aa * (1 - gg)) = (En - Ss * zz) * (1 + aa * Ss * zz / (En - Ss * zz) * gg) := by
  field_simp
  ring

/-- For bb > 0 and gg > 0, the relative yield minus 1 splits into the linear term −(1+2·bb)·gg and the remainder bb·gg²·(2+3·bb+bb·(1+2·bb)·gg)/(1+bb·gg)². -/
theorem yield_in_dip_as_linear_term_plus_remainder (bb gg : ℝ) (hbb : 0 < bb) (hgg : 0 < gg) :
    (1 - gg) / (1 + bb * gg) ^ 2 - 1 = (-(1 + 2 * bb)) * gg + bb * gg ^ 2 * (2 + 3 * bb + bb * (1 + 2 * bb) * gg) / (1 + bb * gg) ^ 2 := by
  field_simp
  ring

end ChannellingDipAtDepthWithDirection
